import Mathlib

/-!
# Chamber pumping speed of a baffled cryopump

Water vapour flows steadily, in the free-molecular regime, from a chamber through a baffle into a plenum, where a cold panel captures it. The gas in chamber and plenum is Maxwellian at one common temperature, and the same throughput Q crosses baffle and panel. With chamber pressure P and plenum pressure Pₚ, the baffle conductance is cb = Q/(P − Pₚ), and the panel's pumping speed, referred to the plenum pressure, is sp = Q/Pₚ. Both are positive. The pumping speed referred to the chamber pressure, Q/P, is then sp·cb/(sp + cb), and this expression appears in the theorems.
-/

open Real

namespace ChamberPumpingSpeedOfABaffled

/-- The baffle conductance minus the chamber pumping speed equals the square of the baffle conductance divided by the sum of panel speed and baffle conductance. -/
theorem baffle_conductance_sub_chamber_speed (sp cb : ℝ) (hsp : 0 < sp) (hcb : 0 < cb) :
    cb - sp * cb / (sp + cb) = cb ^ 2 / (sp + cb) := by
  field_simp
  ring

/-- The panel speed minus the chamber pumping speed equals the square of the panel speed divided by the sum of panel speed and baffle conductance. -/
theorem panel_speed_sub_chamber_speed (sp cb : ℝ) (hsp : 0 < sp) (hcb : 0 < cb) :
    sp - sp * cb / (sp + cb) = sp ^ 2 / (sp + cb) := by
  field_simp
  ring

end ChamberPumpingSpeedOfABaffled
